import Mathlib

/-!
# Direct and exchange terms in the second-order energy of two closed-shell fragments

Two closed-shell fragments A and B are described by a Hartree–Fock determinant with real, orthonormal, localised orbitals (i, j occupied; a, b virtual). With the diagonal of the Fock matrix f at zeroth order, the second-order energy is E = −Σ (ia|jb)[2(ia|jb) − (ib|ja)]/Δ, summed over all i, j, a, b. Here (ia|jb) is the Coulomb integral between the densities φᵢφₐ and φⱼφ_b, and Δ = f_aa + f_bb − f_ii − f_jj > 0. The theorems are algebraic identities for numerators of grouped terms; the energy contribution is −1/Δ times the numerator.

In the first, i, a lie on A and j, b on B, with Dv = (ia|jb) and Xv = (ib|ja). In the second, which concerns basis-set superposition error, B carries only ghost orbitals, i, j lie on A, at least one of a ≠ b is a ghost, and u = (ia|jb), v = (ib|ja).
-/

open Real

namespace DirectAndExchangeTermsInThe

/-- The numerators of the two dispersion terms and the two exchange-dispersion terms that share four orbitals add up to 4Dv² − 4Dv·Xv + 4Xv². -/
theorem dispersion_and_exchange_dispersion_numerator_expansion (Dv Xv : ℝ) :
    2 * Dv * (2 * Dv - Xv) + 2 * Xv * (2 * Xv - Dv) = 4 * Dv ^ 2 - 4 * Dv * Xv + 4 * Xv ^ 2 := by
  ring

/-- The numerators for the two orderings of the virtual orbitals a and b add up to half of the sum of squares (u + v)² + 3(u − v)². -/
theorem two_virtual_orderings_numerator_eq_sum_of_squares (u v : ℝ) :
    u * (2 * u - v) + v * (2 * v - u) = ((u + v) ^ 2 + 3 * (u - v) ^ 2) / 2 := by
  ring

end DirectAndExchangeTermsInThe
